import Mathlib

/-!
# Common-mode and signal equations of an NMOS latch with unequal bit-line capacitances

Two identical NMOS transistors share a source whose voltage falls at constant rate Ss. Each has its drain on one floating bit line and its gate on the other. At overdrive x > 0 (gate–source voltage minus threshold) a transistor carries the current bs·x²/2. The lines have capacitances C₁ = Cs(1 + d/2) and C₂ = Cs(1 − d/2), with mean Cs and relative imbalance d. The signal v is the voltage of line 1 minus that of line 2, with initial value vi. The transistors gated by lines 1 and 2 have overdrives x₁ = u + v/2 and x₂ = u − v/2, with mean u. Charge conservation gives dx₁/dt = Ss − bs·x₂²/(2C₁), and likewise with indices exchanged. The expansion parameter ep multiplies both v and d. The time constant is τ = √(Cs/(2·bs·Ss)). The theorems take u, v, vi, d, Cs, Ss and bs positive.
-/

open Real

namespace CommonModeAndSignalEquationsOf

/-- At ep = 0, that is, to zeroth order in signal and imbalance, the mean of the two overdrive rates dx₁/dt and dx₂/dt is Ss − bs·u²/(2Cs). -/
theorem mean_overdrive_rate_at_zeroth_order (u v d Cs Ss bs : ℝ) (hu : 0 < u) (hv : 0 < v) (hd : 0 < d) (hCs : 0 < Cs) (hSs : 0 < Ss)
    (hbs : 0 < bs) (hne : 2 * Cs * (1 + 0 * d / 2) ≠ 0) (hne1 : 2 * Cs * (1 - 0 * d / 2) ≠ 0) :
    (Ss - bs * (u - 0 * v / 2) ^ 2 / (2 * Cs * (1 + 0 * d / 2)) + (Ss - bs * (u + 0 * v / 2) ^ 2 / (2 * Cs * (1 - 0 * d / 2)))) / 2 = Ss - bs * u ^ 2 / (2 * Cs) := by
  ring

/-- The derivatives of the two overdrive rates with respect to ep at ep = 0 are equal and opposite, so their mean has no first-order term in signal and imbalance. -/
theorem first_order_overdrive_rate_corrections_are_opposite (u v d Cs Ss bs : ℝ) (hu : 0 < u) (hv : 0 < v) (hd : 0 < d) (hCs : 0 < Cs) (hSs : 0 < Ss)
    (hbs : 0 < bs) (hne : 2 * Cs * (1 + 0 * d / 2) ≠ 0) (hne1 : 2 * Cs * (1 - 0 * d / 2) ≠ 0) :
    deriv (fun ep ↦ Ss - bs * (u - ep * v / 2) ^ 2 / (2 * Cs * (1 + ep * d / 2))) 0 = -deriv (fun ep ↦ Ss - bs * (u + ep * v / 2) ^ 2 / (2 * Cs * (1 - ep * d / 2))) 0 := by
  have hder1 : HasDerivAt (fun ep ↦ Ss - bs * (u - ep * v / 2) ^ 2 / (2 * Cs * (1 + ep * d / 2))) _ 0 :=
    (((((((hasDerivAt_id' _).mul_const v).div_const 2).const_sub u).fun_pow 2).const_mul bs).fun_div (((((hasDerivAt_id' _).mul_const d).div_const 2).const_add 1).const_mul (2 * Cs)) (by positivity)).const_sub Ss
  have hder2 : HasDerivAt (fun ep ↦ Ss - bs * (u + ep * v / 2) ^ 2 / (2 * Cs * (1 - ep * d / 2))) _ 0 :=
    (((((((hasDerivAt_id' _).mul_const v).div_const 2).const_add u).fun_pow 2).const_mul bs).fun_div (((((hasDerivAt_id' _).mul_const d).div_const 2).const_sub 1).const_mul (2 * Cs)) (by positivity)).const_sub Ss
  rw [hder1.deriv, hder2.deriv]
  ring

/-- The first-order term of the signal rate dx₁/dt − dx₂/dt, given by its derivative with respect to ep at ep = 0, is bs·u·v/Cs + d·bs·u²/(2Cs). -/
theorem signal_rate_at_first_order (u v d Cs Ss bs : ℝ) (hu : 0 < u) (hv : 0 < v) (hd : 0 < d) (hCs : 0 < Cs) (hSs : 0 < Ss)
    (hbs : 0 < bs) (hne : 2 * Cs * (1 + 0 * d / 2) ≠ 0) (hne1 : 2 * Cs * (1 - 0 * d / 2) ≠ 0) :
    deriv (fun ep ↦ Ss - bs * (u - ep * v / 2) ^ 2 / (2 * Cs * (1 + ep * d / 2)) - (Ss - bs * (u + ep * v / 2) ^ 2 / (2 * Cs * (1 - ep * d / 2)))) 0 = bs * u * v / Cs + d * bs * u ^ 2 / (2 * Cs) := by
  have hder : HasDerivAt (fun ep ↦ Ss - bs * (u - ep * v / 2) ^ 2 / (2 * Cs * (1 + ep * d / 2)) - (Ss - bs * (u + ep * v / 2) ^ 2 / (2 * Cs * (1 - ep * d / 2)))) _ 0 :=
    ((((((((hasDerivAt_id' _).mul_const v).div_const 2).const_sub u).fun_pow 2).const_mul bs).fun_div (((((hasDerivAt_id' _).mul_const d).div_const 2).const_add 1).const_mul (2 * Cs)) (by positivity)).const_sub Ss).fun_sub ((((((((hasDerivAt_id' _).mul_const v).div_const 2).const_add u).fun_pow 2).const_mul bs).fun_div (((((hasDerivAt_id' _).mul_const d).div_const 2).const_sub 1).const_mul (2 * Cs)) (by positivity)).const_sub Ss)
  rw [hder.deriv]
  grind

/-- The expression (vi + d·Ss·τ)·exp(t/τ) − d·Ss·τ, the first-order signal for bit lines already following the ramp, equals vi at t = 0. -/
theorem ramp_following_signal_starts_at_initial_value (vi d Cs Ss bs : ℝ) (hvi : 0 < vi) (hd : 0 < d) (hCs : 0 < Cs) (hSs : 0 < Ss)
    (hbs : 0 < bs) :
    (vi + d * Ss * √(Cs / (2 * bs * Ss))) * exp (0 / √(Cs / (2 * bs * Ss))) - d * Ss * √(Cs / (2 * bs * Ss)) = vi := by
  norm_num

/-- The expression cosh²(t/(2τ))·[vi + (2/3)·d·Ss·τ·tanh³(t/(2τ))], the first-order signal for a start from zero mean overdrive, equals vi at t = 0. -/
theorem threshold_start_signal_starts_at_initial_value (vi d Cs Ss bs : ℝ) (hvi : 0 < vi) (hd : 0 < d) (hCs : 0 < Cs) (hSs : 0 < Ss)
    (hbs : 0 < bs) :
    (cosh (0 / (2 * √(Cs / (2 * bs * Ss))))) ^ 2 * (vi + 2 * d * Ss * √(Cs / (2 * bs * Ss)) * (tanh (0 / (2 * √(Cs / (2 * bs * Ss))))) ^ 3 / 3) = vi := by
  norm_num

end CommonModeAndSignalEquationsOf
